import Mathlib

/-!
# Gas dissolving from a blind via: diffusive flux and meniscus depth

A blind via of uniform cross-section is immersed in a plating bath and initially filled with an ideal gas at constant pressure P and temperature T. The gas dissolves, and liquid enters from the mouth as a plug, bounded by a flat meniscus. Dissolved gas diffuses through the liquid to the mouth, with a quasi-steady, linear concentration profile.

Ds is the diffusion coefficient, xs the length of the liquid column, and y the distance from the meniscus towards the mouth. The dissolved gas has the molar concentration css at the meniscus and cbs at the mouth. ts is the time since liquid began to enter, and Ss = R·T·(css − cbs)/P is a dimensionless number, with R the gas constant.
-/

open Real

namespace GasDissolvingFromABlindVia

/-- For the linear concentration profile between meniscus and mouth, Fick's first law gives the molar flux Ds·(css − cbs)/xs towards the mouth. -/
theorem fick_flux_of_linear_profile (y Ds cbs css xs : ℝ) (hy : 0 < y) (hDs : 0 < Ds) (hcbs : 0 < cbs) (hcss : 0 < css)
    (hxs : 0 < xs) :
    (-Ds) * deriv (fun y ↦ css - (css - cbs) * y / xs) y = Ds * (css - cbs) / xs := by
  have hder : HasDerivAt (fun y ↦ css - (css - cbs) * y / xs) _ y :=
    (((hasDerivAt_id' _).const_mul (css - cbs)).div_const xs).const_sub css
  rw [hder.deriv]
  ring

/-- If the meniscus depth is √(2·Ds·Ss·ts), its time derivative equals Ds·Ss divided by that depth. -/
theorem meniscus_speed_of_square_root_depth (ts Ds Ss : ℝ) (hts : 0 < ts) (hDs : 0 < Ds) (hSs : 0 < Ss) :
    deriv (fun ts ↦ √(2 * Ds * Ss * ts)) ts = Ds * Ss / √(2 * Ds * Ss * ts) := by
  have hder : HasDerivAt (fun ts ↦ √(2 * Ds * Ss * ts)) _ ts :=
    ((hasDerivAt_id' _).const_mul (2 * Ds * Ss)).sqrt (by positivity)
  rw [hder.deriv]
  ring

end GasDissolvingFromABlindVia
